import Mathlib

/-!
# Linewidths at the process-window boundaries of dense and isolated resist lines

Dense and isolated lines are printed in a positive resist in the same exposure. In the model, linewidth is linear in log-dose, ln(E/E₀), and quadratic in defocus f, measured from a shared best focus. E is the exposure dose, and E₀ is the dose that gives both lines the target width w at f = 0. The width falls by s per unit of log-dose. Defocus adds b·f² to the width of the dense line and subtracts b·f² from that of the isolated line; b is positive and may have a different value for each line. A width is accepted if it differs from w by at most the fraction d of w.
-/

open Real

namespace LinewidthsAtTheProcessWindowBoundaries

/-- At the log-dose d·w/s + b·f²/s, the dense line has the smallest accepted width, w·(1 − d), at every defocus f. -/
theorem dense_width_at_upper_dose_boundary (w s d b f : ℝ) (hw : 0 < w) (hs : 0 < s) (hd : 0 < d) (hb : 0 < b) :
    w - s * (d * w / s + b * f ^ 2 / s) + b * f ^ 2 = w * (1 - d) := by
  field_simp
  ring

/-- At the log-dose −d·w/s − b·f²/s, the isolated line has the largest accepted width, w·(1 + d), at every defocus f. -/
theorem isolated_width_at_lower_dose_boundary (w s d b f : ℝ) (hw : 0 < w) (hs : 0 < s) (hd : 0 < d) (hb : 0 < b) :
    w - s * ((-d) * w / s - b * f ^ 2 / s) - b * f ^ 2 = w * (1 + d) := by
  field_simp
  ring

end LinewidthsAtTheProcessWindowBoundaries
